import Mathlib

/-!
# Steady erase ramp of a NAND string body fed with holes from both ends

The floating body of a vertical NAND string is charged by holes from gate-induced drain leakage at two identical ends. The lines at both ends ramp up together at rate s, with the word lines at 0 V. The body has length L, constant resistance rr and capacitance cc per length, and loses no holes. The lag is the line potential minus the body potential. In the steady ramp it is u0 + rr·cc·s·z·(L − z)/2 at distance z from one end, where u0 is its value at the ends.

The hole current of one end is modelled as a·uu²·exp(−D/uu), where uu > 0 is the lag at that end. With tunnelling field uu/l and current A·(uu/l)²·exp(−B·l/uu), a = A/l² and D = B·l, where l is a fixed effective length.
-/

open Real

namespace SteadyEraseRampOfANand

/-- For the steady lag profile, the slope at z = 0 divided by the resistance per length is cc·s·L/2. This current into the body at one end is half the charging current of the whole body. -/
theorem end_current_eq_half_charging_current (L rr cc s u0 : ℝ) (hL : 0 < L) (hrr : 0 < rr) (hcc : 0 < cc) (hs : 0 < s) (hu0 : 0 < u0) :
    deriv (fun z ↦ u0 + rr * cc * s * z * (L - z) / 2) 0 / rr = cc * s * L / 2 := by
  have hder : HasDerivAt (fun z ↦ u0 + rr * cc * s * z * (L - z) / 2) _ 0 :=
    ((((hasDerivAt_id' _).const_mul (rr * cc * s)).fun_mul ((hasDerivAt_id' _).const_sub L)).div_const 2).const_add u0
  rw [hder.deriv]
  field_simp
  ring

/-- In the steady profile, the lag at the middle of the string exceeds the lag at the ends by rr·cc·s·L²/8. -/
theorem midpoint_lag_sub_end_lag (L rr cc s u0 : ℝ) (hL : 0 < L) (hrr : 0 < rr) (hcc : 0 < cc) (hs : 0 < s) (hu0 : 0 < u0) :
    u0 + rr * cc * s * (L / 2) * (L - L / 2) / 2 - u0 = rr * cc * s * L ^ 2 / 8 := by
  ring

/-- The logarithmic derivative of the modelled hole current with respect to the logarithm of the end lag uu is 2 + D/uu. -/
theorem log_log_slope_of_hole_current (uu D a : ℝ) (huu : 0 < uu) (hD : 0 < D) (ha : 0 < a) :
    uu * deriv (fun uu ↦ log (a * uu ^ 2 * exp ((-D) / uu))) uu = 2 + D / uu := by
  have hder : HasDerivAt (fun uu ↦ log (a * uu ^ 2 * exp ((-D) / uu))) _ uu :=
    ((((hasDerivAt_id' _).fun_pow 2).const_mul a).fun_mul ((hasDerivAt_const _ (-D)).fun_div (hasDerivAt_id' _) (by positivity)).exp).log (by positivity)
  rw [hder.deriv]
  field_simp
  ring

end SteadyEraseRampOfANand
